import Mathlib

/-!
# Misfit strain and Landau energy of a ferroelectric film

A uniformly polarised ferroelectric film in zero field lies on a thick substrate that fixes its in-plane strains; its top face is free. Elasticity is linear and spontaneous strain is quadratic in polarisation.

For the stress-free crystal, A is the edge of the unpolarised cubic cell, z the squared polarisation along the c axis, and q1 and q2 the electrostrictive coefficients Q₁₁ and Q₁₂. For the film polarised along its normal, x is the squared polarisation P₃²; in its energy per volume, −w is the coefficient of P₃⁴ and k that of P₃⁶. The elastic normal strains, counted from the freely polarised crystal, are h1 and h2 in the plane and h3 along the film normal; f1 and f2 are the stiffnesses c₁₁ and c₁₂. All these symbols are taken as positive.
-/

open Real

namespace MisfitStrainAndLandauEnergyOf

/-- With the tetragonal edges a = A(1 + q2 z) and c = A(1 + q1 z), the combination (q1 a − q2 c)/(q1 − q2) equals the cubic edge A, provided q1 and q2 differ. -/
theorem cubic_cell_edge_from_tetragonal_edges (q1 q2 A z : ℝ) (hq1 : 0 < q1) (hq2 : 0 < q2) (hA : 0 < A) (hz : 0 < z)
    (hne : q1 - q2 ≠ 0) :
    (q1 * A * (1 + q2 * z) - q2 * A * (1 + q1 * z)) / (q1 - q2) = A := by
  field_simp
  ring

/-- When the coefficient of P₃² is w²/(4k), the polarisation energy of the film equals k x (x − w/(2k))². -/
theorem film_energy_factors_with_squared_term (w k x : ℝ) (hw : 0 < w) (hk : 0 < k) (hx : 0 < x) :
    w ^ 2 / (4 * k) * x - w * x ^ 2 + k * x ^ 3 = k * x * (x - w / (2 * k)) ^ 2 := by
  field_simp
  ring

/-- The derivative of the elastic energy of the three normal strains with respect to h3, at fixed in-plane strains, is f1 (h3 + f2 (h1 + h2)/f1). -/
theorem deriv_elastic_energy_wrt_normal_strain (h1 h2 h3 f1 f2 : ℝ) (hh1 : 0 < h1) (hh2 : 0 < h2) (hh3 : 0 < h3) (hf1 : 0 < f1)
    (hf2 : 0 < f2) :
    deriv (fun h3 ↦ f1 * (h1 ^ 2 + h2 ^ 2 + h3 ^ 2) / 2 + f2 * (h1 * h2 + h2 * h3 + h3 * h1)) h3 = f1 * (h3 + f2 * (h1 + h2) / f1) := by
  have hder : HasDerivAt (fun h3 ↦ f1 * (h1 ^ 2 + h2 ^ 2 + h3 ^ 2) / 2 + f2 * (h1 * h2 + h2 * h3 + h3 * h1)) _ h3 :=
    (((((hasDerivAt_id' _).fun_pow 2).const_add (h1 ^ 2 + h2 ^ 2)).const_mul f1).div_const 2).fun_add (((((hasDerivAt_id' _).const_mul h2).const_add (h1 * h2)).fun_add ((hasDerivAt_id' _).mul_const h1)).const_mul f2)
  rw [hder.deriv]
  field_simp
  ring

/-- With the strain along the film normal set to −f2 (h1 + h2)/f1, the elastic energy of the normal strains is a sum of two squares. The squared mean of the in-plane strains has the coefficient f1 + f2 − 2 f2²/f1, and the square of half their difference has the coefficient f1 − f2. -/
theorem elastic_energy_in_mean_and_difference_of_in_plane_strains (h1 h2 f1 f2 : ℝ) (hh1 : 0 < h1) (hh2 : 0 < h2) (hf1 : 0 < f1) (hf2 : 0 < f2) :
    f1 * (h1 ^ 2 + h2 ^ 2 + ((-f2) * (h1 + h2) / f1) ^ 2) / 2 + f2 * (h1 * h2 + h2 * ((-f2) * (h1 + h2) / f1) + (-f2) * (h1 + h2) / f1 * h1) = (f1 + f2 - 2 * f2 ^ 2 / f1) * ((h1 + h2) / 2) ^ 2 + (f1 - f2) * ((h1 - h2) / 2) ^ 2 := by
  field_simp
  ring

end MisfitStrainAndLandauEnergyOf
